import Mathlib

/-!
# Overlap repulsion between the filled 1s cores of Li₂ in a two-orbital LCAO model

The 1s cores of Li₂ are described by real normalised functions a, b and a one-electron Hamiltonian h symmetric between the nuclei. Here al is α=⟨a|h|a⟩=⟨b|h|b⟩, be is β=⟨a|h|b⟩, and s is the overlap S=⟨a|b⟩. The orbitals σg and σu, (a±b)/√[2(1±S)], have energies εg=(α+β)/(1+S) and εu=(α−β)/(1−S). Taking the energy as the sum of orbital energies, and α as the separated-atom level, the interaction energy of σg²σu² is ΔE=2εg+2εu−4α.

The symbol cs is a constant added to h; pa and pb are the values of a and b at a point. When an occupied orbital ψ of energy ε mixes with an empty normalised function p, g is the gap ⟨p|h|p⟩−ε, t the overlap ⟨ψ|p⟩, v the corrected coupling ⟨ψ|h|p⟩−ε·t, and xs the level's energy measured from ε. The theorems are algebraic identities within this model.
-/

open Real

namespace OverlapRepulsionBetweenTheFilledS

/-- The bonding level εg differs from α by (β − αS)/(1 + S). -/
theorem bonding_level_shift (al be s : ℝ) (hs : 0 < s) :
    (al + be) / (1 + s) - al = (be - al * s) / (1 + s) := by
  field_simp
  ring

/-- The antibonding level εu differs from α by −(β − αS)/(1 − S). -/
theorem antibonding_level_shift (al be s : ℝ) (hs : 0 < s) (hne : 1 - s ≠ 0) :
    (al - be) / (1 - s) - al = (-(be - al * s)) / (1 - s) := by
  field_simp
  ring

/-- The splitting εu − εg equals 2(αS − β)/(1 − S²). -/
theorem level_splitting_with_overlap (al be s : ℝ) (hs : 0 < s) (hne : 1 - s ≠ 0) (hne1 : 1 - s ^ 2 ≠ 0) :
    (al - be) / (1 - s) - (al + be) / (1 + s) = 2 * (al * s - be) / (1 - s ^ 2) := by
  field_simp
  ring

/-- The splitting εu − εg multiplied by twice the overlap equals 4S(αS − β)/(1 − S²), the model's expression for the interaction energy ΔE. -/
theorem twice_overlap_times_splitting (al be s : ℝ) (hs : 0 < s) (hne : 1 - s ≠ 0) (hne1 : 1 - s ^ 2 ≠ 0) :
    2 * s * ((al - be) / (1 - s) - (al + be) / (1 + s)) = 4 * s * (al * s - be) / (1 - s ^ 2) := by
  field_simp
  ring

/-- Replacing α by α + cs and β by β + cs·S, as adding the constant cs to h does, shifts the bonding level by exactly cs. -/
theorem bonding_level_follows_energy_zero (al be cs s : ℝ) (hs : 0 < s) :
    (al + cs + be + cs * s) / (1 + s) = (al + be) / (1 + s) + cs := by
  field_simp
  ring

/-- Replacing α by α + cs and β by β + cs·S shifts the antibonding level by exactly cs. -/
theorem antibonding_level_follows_energy_zero (al be cs s : ℝ) (hs : 0 < s) (hne : 1 - s ≠ 0) :
    (al + cs - be - cs * s) / (1 - s) = (al - be) / (1 - s) + cs := by
  field_simp
  ring

/-- With α′ = (α − βS)/(1 − S²), the diagonal element of h in the orthogonalised basis, 4(α′ − α) equals 4S(αS − β)/(1 − S²), the same expression for ΔE. -/
theorem interaction_energy_in_orthogonalised_basis (al be s : ℝ) (hs : 0 < s) (hne : 1 - s ^ 2 ≠ 0) :
    4 * ((al - be * s) / (1 - s ^ 2) - al) = 4 * s * (al * s - be) / (1 - s ^ 2) := by
  field_simp
  ring

/-- Two electrons in σg and two in σu give the density [2(a² + b²) − 4Sab]/(1 − S²) at a point where a and b take the positive values pa and pb. -/
theorem density_of_filled_orbitals (pa pb s : ℝ) (hpa : 0 < pa) (hpb : 0 < pb) (hs : 0 < s) (hne : 2 * (1 - s) ≠ 0)
    (hne1 : 1 - s ^ 2 ≠ 0) :
    2 * (pa + pb) ^ 2 / (2 * (1 + s)) + 2 * (pa - pb) ^ 2 / (2 * (1 - s)) = (2 * (pa ^ 2 + pb ^ 2) - 4 * s * pa * pb) / (1 - s ^ 2) := by
  grind

/-- Where a = b, as on the plane midway between the nuclei, the density [2(a² + b²) − 4Sab]/(1 − S²) reduces to 4a²/(1 + S). -/
theorem density_on_midplane (pa s : ℝ) (hpa : 0 < pa) (hs : 0 < s) (hne : 1 - s ^ 2 ≠ 0) :
    (2 * (pa ^ 2 + pa ^ 2) - 4 * s * pa * pa) / (1 - s ^ 2) = 4 * pa ^ 2 / (1 + s) := by
  field_simp
  ring

/-- The secular determinant xs(xs − g) − (v − xs·t)² for mixing an occupied orbital with an empty p function expands to (1 − t²)xs² − (g − 2vt)xs − v². -/
theorem p_mixing_secular_determinant_expanded (v xs g t : ℝ) (hg : 0 < g) (ht : 0 < t) :
    xs * (xs - g) - (v - xs * t) ^ 2 = (1 - t ^ 2) * xs ^ 2 - (g - 2 * v * t) * xs - v ^ 2 := by
  ring

end OverlapRepulsionBetweenTheFilledS
